import Mathlib

/-!
# Fields and tunnelling exponent in an oxide with a charged sheet

An oxide of thickness tt and uniform permittivity ε lies between two ideal conductors at fixed voltage ff·tt, where ff is the field without charge. A uniform sheet of positive charge Q per unit area lies at distance ss from the cathode; dq = Q/ε, and xx is a distance from the cathode. Fields count as positive when they drive electrons toward the anode. The field is F₁ = ff + dq(1 − ss/tt) before the sheet and F₂ = ff − dq·ss/tt beyond it. In the last theorem, fa and fb stand for F₁ and F₂, and sg > 0 is the barrier height at the sheet divided by that at the cathode. For a sheet inside the barrier, with image forces neglected, the WKB tunnelling exponent is taken as given: G = B[(1 − sg^(3/2))/fa + sg^(3/2)/fb], where B is the Fowler–Nordheim slope field.
-/

open Real

namespace FieldsAndTunnellingExponentInAn

/-- The field F₁ on the cathode side of the sheet exceeds the field F₂ on the anode side by dq = Q/ε, as Gauss's law requires. -/
theorem field_jump_at_sheet (dq ff ss tt : ℝ) (hdq : 0 < dq) (hff : 0 < ff) (hss : 0 < ss) (htt : 0 < tt) :
    ff + dq * (1 - ss / tt) - (ff - dq * ss / tt) = dq := by
  ring

/-- The voltage drops F₁·ss from cathode to sheet and F₂·(tt − ss) from sheet to anode add up to the applied voltage ff·tt. -/
theorem voltage_drops_sum_to_applied_voltage (dq ff ss tt : ℝ) (hdq : 0 < dq) (hff : 0 < ff) (hss : 0 < ss) (htt : 0 < tt) :
    (ff + dq * (1 - ss / tt)) * ss + (ff - dq * ss / tt) * (tt - ss) = ff * tt := by
  field_simp
  ring

/-- The voltage drop F₁·ss + F₂·(xx − ss) from the cathode to a point xx beyond the sheet, minus the drop ff·xx in the uncharged oxide, equals dq·(ss − xx·ss/tt). -/
theorem extra_voltage_drop_beyond_sheet (dq ff ss tt xx : ℝ) (hdq : 0 < dq) (hff : 0 < ff) (hss : 0 < ss) (htt : 0 < tt)
    (hxx : 0 < xx) :
    (ff + dq * (1 - ss / tt)) * ss + (ff - dq * ss / tt) * (xx - ss) - ff * xx = dq * (ss - xx * ss / tt) := by
  ring

/-- For positive fields, the expression (1 − sg^(3/2))/fa + sg^(3/2)/fb for G/B equals the reciprocal cathode field 1/fa plus the term (fa − fb)·sg^(3/2)/(fa·fb), which contains the field jump at the sheet. -/
theorem exponent_splits_into_cathode_field_and_field_jump_terms (sg fa fb : ℝ) (hsg : 0 < sg) (hfa : 0 < fa) (hfb : 0 < fb) :
    (1 - (√sg) ^ 3) / fa + (√sg) ^ 3 / fb = 1 / fa + (fa - fb) * (√sg) ^ 3 / (fa * fb) := by
  field_simp
  ring

end FieldsAndTunnellingExponentInAn
